import Mathlib

/-!
# Fisher solution for grain-boundary diffusion: change of the edge concentration with time

Solute enters a crystal from its surface along a planar grain boundary and leaks sideways into the lattice. The surface concentration is constant, accumulation inside the boundary is neglected, and lattice diffusion is purely lateral. The leakage at time t is calculated as if the present concentration at the boundary edge had been there from the start.

D is the lattice diffusivity, z the depth below the surface, and P the product of segregation factor, boundary width and boundary diffusivity. The edge concentration, divided by its surface value, is exp(−ks·z), with ks = √(2·√(D/(πt))/P). For an earlier time τ, g = (τ/t)^(−1/4) − 1, so that 1 + g is the ratio of the value of ks at τ to that at t.
-/

open Real

namespace FisherSolutionForGrainBoundaryDiffusion

/-- At fixed depth, the time derivative of the relative edge concentration exp(−ks·z), multiplied by t, equals ks·z/4 times that concentration. -/
theorem time_mul_deriv_edge_concentration (t D z P ks : ℝ) (ht : 0 < t) (hD : 0 < D) (hz : 0 < z) (hP : 0 < P)
    (eks : ks = √(2 * √(D / (π * t)) / P)) :
    t * deriv (fun t ↦ exp ((-√(2 * √(D / (π * t)) / P)) * z)) t = ks * z / 4 * exp ((-ks) * z) := by
  subst eks
  have hder : HasDerivAt (fun t ↦ exp ((-√(2 * √(D / (π * t)) / P)) * z)) _ t :=
    (((((((hasDerivAt_const _ D).fun_div ((hasDerivAt_id' _).const_mul π) (by positivity)).sqrt (by positivity)).const_mul 2).div_const P).sqrt (by positivity)).fun_neg.mul_const z).exp
  rw [hder.deriv]
  grind

/-- The fourth power of the ratio 1 + g, minus one, equals g times the cubic polynomial 4 + 6g + 4g² + g³. -/
theorem decay_ratio_pow_four_sub_one_factorization (g : ℝ) (hg : 0 < g) :
    (1 + g) ^ 4 - 1 = g * (4 + 6 * g + 4 * g ^ 2 + g ^ 3) := by
  ring

end FisherSolutionForGrainBoundaryDiffusion
